import Mathlib

/-!
# Thermal conductivity of a hot crystal at constant pressure

A cubic crystal with classical lattice vibrations and a Debye spectrum conducts heat by phonons. Its conductivity κ falls as 1/T at fixed volume V; at fixed pressure P, thermal expansion adds a term to the exponent.

In the first theorem, t is the temperature T, gs the Bridgman parameter (∂ln κ/∂ln ρ)_T with mass density ρ, and al the volumetric expansion coefficient (1/V)(∂V/∂T)_P. Here gs and al are taken as constant along the isobar, so that κ ∝ exp(−gs·al·t)/t.

In the second theorem, gs is instead the Grüneisen parameter −d ln θ/d ln V, with Debye temperature θ(V), and q is d ln gs/d ln V. The model's phonon relaxation rate gives the Bridgman parameter as 3·gs + 2·q − 1/3. The expansion coefficient is proportional to gs at fixed volume and bulk modulus.
-/

open Real

namespace ThermalConductivityOfAHotCrystal

/-- For a conductivity proportional to exp(−gs·al·t)/t, the logarithmic derivative with respect to temperature, d ln κ/d ln t, is −(1 + gs·al·t). -/
theorem isobaric_conductivity_log_slope (gs t al : ℝ) (hgs : 0 < gs) (ht : 0 < t) (hal : 0 < al) :
    t * deriv (fun t ↦ log (exp ((-gs) * al * t) / t)) t = -(1 + gs * al * t) := by
  have hder : HasDerivAt (fun t ↦ log (exp ((-gs) * al * t) / t)) _ t :=
    (((hasDerivAt_id' _).const_mul ((-gs) * al)).exp.fun_div (hasDerivAt_id' _) (by positivity)).log (by positivity)
  rw [hder.deriv]
  field_simp
  ring

/-- The product of the Bridgman parameter 3·gs + 2·q − 1/3 and the Grüneisen parameter gs has, at fixed q, the logarithmic derivative 1 + 3·gs/(3·gs + 2·q − 1/3) with respect to gs. -/
theorem bridgman_mul_gruneisen_log_sensitivity (gs q : ℝ) (hgs : 0 < gs) (hq : 0 < q) (hne : 3 * gs + 2 * q - 1 / 3 ≠ 0) :
    gs * deriv (fun gs ↦ log ((3 * gs + 2 * q - 1 / 3) * gs)) gs = 1 + 3 * gs / (3 * gs + 2 * q - 1 / 3) := by
  have hder : HasDerivAt (fun gs ↦ log ((3 * gs + 2 * q - 1 / 3) * gs)) _ gs :=
    (((((hasDerivAt_id' _).const_mul 3).add_const (2 * q)).sub_const (1 / 3)).fun_mul (hasDerivAt_id' _)).log (by positivity)
  rw [hder.deriv]
  grind

end ThermalConductivityOfAHotCrystal
